import Mathlib

/-!
# Electron–phonon coupling in a metal: slope of the self-energy kernel and the quasiparticle energy shift

Electrons in a normal metal couple to phonons in the Migdal approximation, with momentum-independent coupling and a constant band density of states NN per spin and volume. Electron energies are measured from the chemical potential. At zero temperature, the real part of the self-energy at electron energy w is the integral of α²F(Om)·ln|(Om − w)/(Om + w)| over the phonon energy Om, where α²F is the Eliashberg function. The coupling constant is Lm = λ = 2∫dOm α²F(Om)/Om.

Well below the phonon energies, a state of band energy xi has the quasiparticle energy xi/(1 + Lm), and the quasiparticle density of states is N* = NN·(1 + Lm). Moving the Fermi step of one spin to a small energy Dl changes that spin's density by δn = NN·Dl and its quasiparticle energy to (xi + Lm·Dl)/(1 + Lm). These expressions are taken as given.
-/

open Real

namespace ElectronPhononCouplingInAMetal

/-- For a phonon energy Om > 0, the kernel ln((Om − w)/(Om + w)) of the real part of the self-energy has the derivative −2/Om with respect to the electron energy w at w = 0. -/
theorem self_energy_kernel_slope_at_fermi_level (Om : ℝ) (hOm : 0 < Om) (hne : Om + 0 ≠ 0) :
    deriv (fun w ↦ log ((Om - w) / (Om + w))) 0 = (-2) / Om := by
  have hder : HasDerivAt (fun w ↦ log ((Om - w) / (Om + w))) _ 0 :=
    (((hasDerivAt_id' _).const_sub Om).fun_div ((hasDerivAt_id' _).const_add Om) (by positivity)).log (by positivity)
  rw [hder.deriv]
  grind

/-- For positive xi, Lm, NN and Dl, the shift of the quasiparticle energy from xi/(1 + Lm) to (xi + Lm·Dl)/(1 + Lm) equals Lm·δn/N*, with δn = NN·Dl and N* = NN·(1 + Lm). -/
theorem quasiparticle_energy_shift_in_terms_of_density_change (xi Lm NN Dl : ℝ) (hxi : 0 < xi) (hLm : 0 < Lm) (hNN : 0 < NN) (hDl : 0 < Dl) :
    (xi + Lm * Dl) / (1 + Lm) - xi / (1 + Lm) = Lm * NN * Dl / (NN * (1 + Lm)) := by
  field_simp
  ring

end ElectronPhononCouplingInAMetal
